import Mathlib

/-!
# Langmuir coverage of trimethylamine on Si(100): low- and high-pressure forms and slope

Trimethylamine adsorbs on Si(100), bound through its nitrogen lone pair to a silicon atom. The sites are taken as equivalent and non-interacting, each either empty or holding one intact, localised molecule. They are in equilibrium with a classical ideal gas at pressure p and a given temperature. Under these premises the coverage, the fraction of occupied sites, follows the Langmuir isotherm θ = Kp/(1 + Kp), where K is the Langmuir constant, an inverse pressure. The theorems take this isotherm as given. Their only variable is the positive, dimensionless product u = Kp, so u/(1 + u) is the coverage θ and 1 − u/(1 + u) is the vacant fraction. Low pressure means u ≪ 1 and high pressure u ≫ 1. The derivative is taken with respect to u, so u·dθ/du is dθ/d(ln u).
-/

open Real

namespace LangmuirCoverageOfTrimethylamineOnSi

/-- For every u > 0, the coverage u/(1 + u) equals the Henry's-law term u, minus the site-blocking correction u², plus the exact remainder u³/(1 + u). -/
theorem coverage_eq_low_pressure_form_with_remainder (u : ℝ) (hu : 0 < u) :
    u - u ^ 2 + u ^ 3 / (1 + u) = u / (1 + u) := by
  field_simp
  ring

/-- For every u > 0, the coverage u/(1 + u) equals the saturation value 1, minus 1/u, plus the exact remainder 1/(u(1 + u)). -/
theorem coverage_eq_high_pressure_form_with_remainder (u : ℝ) (hu : 0 < u) :
    1 - 1 / u + 1 / (u * (1 + u)) = u / (1 + u) := by
  field_simp
  ring

/-- For every u > 0, the coverage θ = u/(1 + u) satisfies u·dθ/du = θ(1 − θ): its slope with respect to ln u is the product of the occupied and vacant fractions. -/
theorem coverage_slope_in_log_u_eq_coverage_mul_vacant_fraction (u : ℝ) (hu : 0 < u) :
    u * deriv (fun u ↦ u / (1 + u)) u = u / (1 + u) * (1 - u / (1 + u)) := by
  have hder : HasDerivAt (fun u ↦ u / (1 + u)) _ u :=
    (hasDerivAt_id' _).fun_div ((hasDerivAt_id' _).const_add 1) (by positivity)
  rw [hder.deriv]
  field_simp

end LangmuirCoverageOfTrimethylamineOnSi
